import Mathlib

/-!
# Lowest-order screening of a uniform electron density at large wave number

The basis-set error of GW quasiparticle energies in a spin-unpolarised insulator depends on the correlation part W^c = W − v of the screened interaction at large wave number. Hartree atomic units are used. K > 0 is the wave number, and v = 4π/K² is the Coulomb interaction. The electron density is taken to be uniform, and rho > 0 is its value, counting both spins. High-energy orbitals are taken to be plane waves of energy K²/2, and the static independent-particle response at large K is taken as given in the form χ₀ = −4·rho/K². Electron–hole pairs with a plane-wave electron enter W^c at lowest order, through v²χ₀; each further order of the random-phase approximation (RPA) series would supply a factor vχ₀. The theorems evaluate these two products algebraically.
-/

open Real

namespace LowestOrderScreeningOfAUniform

/-- With v = 4π/K² and χ₀ = −4·rho/K², the lowest-order term v²χ₀ of the correlation part of the static screened interaction equals −64π²·rho/K⁶. -/
theorem lowest_order_screened_interaction_eq (K rho : ℝ) (hK : 0 < K) (hrho : 0 < rho) :
    (4 * π / K ^ 2) ^ 2 * ((-4) * rho / K ^ 2) = (-64) * π ^ 2 * rho / K ^ 6 := by
  ring

/-- With v = 4π/K² and χ₀ = −4·rho/K², the factor vχ₀ supplied by each further order of the RPA series equals −16π·rho/K⁴. -/
theorem rpa_factor_per_order_eq (K rho : ℝ) (hK : 0 < K) (hrho : 0 < rho) :
    4 * π / K ^ 2 * ((-4) * rho / K ^ 2) = (-16) * π * rho / K ^ 4 := by
  ring

end LowestOrderScreeningOfAUniform
